import Mathlib

/-!
# A three-point Thiele continued fraction with two equal data values

A Thiele continued fraction is used to continue a self-energy from sampled values. With three nodes y1, y2, y3 and variable s it reads C₃(s) = a₁/(1 + a₂(s − y1)/(1 + a₃(s − y2))), with denominator polynomial B₃(s) = 1 + a₂(s − y1) + a₃(s − y2). Here the data are v1 at y1 and the same value v2 at both y2 and y3. The Vidberg–Serene recursion gives a₁ = v1 and the table entries t22 = g₂(y2) = a₂, t23 = g₂(y3) and t33 = g₃(y3) = a₃, where gₚ is the function at level p of the recursion. The formulas for these entries are premises, as are distinct nodes and t23 ≠ 0. In the physical application nodes are imaginary and data complex; the theorems take nodes, data and s to be positive real numbers.
-/

open Real

namespace AThreePointThieleContinuedFraction

/-- When the second and third data values are equal, the third coefficient t33 of the continued fraction is 1/(y2 − y1). -/
theorem third_coefficient_eq_inverse_node_spacing (y1 y2 y3 v1 v2 t22 t23 t33 : ℝ) (hy1 : 0 < y1) (hy2 : 0 < y2) (hy3 : 0 < y3)
    (hv1 : 0 < v1) (hv2 : 0 < v2) (hne : y2 - y1 ≠ 0) (hne1 : y3 - y1 ≠ 0)
    (hne2 : y3 - y2 ≠ 0) (hne3 : t23 ≠ 0) (et22 : t22 = (v1 / v2 - 1) / (y2 - y1))
    (et23 : t23 = (v1 / v2 - 1) / (y3 - y1)) (et33 : t33 = (t22 / t23 - 1) / (y3 - y2)) :
    t33 = 1 / (y2 - y1) := by
  subst et33 et23 et22
  grind

/-- When the second and third data values are equal, the denominator polynomial B₃(s) of the three-point fraction equals (v1/v2)·(s − y1)/(y2 − y1). -/
theorem denominator_proportional_to_distance_from_first_node (s y1 y2 y3 v1 v2 t22 t23 t33 : ℝ) (hs : 0 < s) (hy1 : 0 < y1) (hy2 : 0 < y2)
    (hy3 : 0 < y3) (hv1 : 0 < v1) (hv2 : 0 < v2) (hne : y2 - y1 ≠ 0) (hne1 : y3 - y1 ≠ 0)
    (hne2 : y3 - y2 ≠ 0) (hne3 : t23 ≠ 0) (et22 : t22 = (v1 / v2 - 1) / (y2 - y1))
    (et23 : t23 = (v1 / v2 - 1) / (y3 - y1)) (et33 : t33 = (t22 / t23 - 1) / (y3 - y2)) :
    1 + t22 * (s - y1) + t33 * (s - y2) = v1 / v2 * (s - y1) / (y2 - y1) := by
  subst et33 et23 et22
  grind

end AThreePointThieleContinuedFraction
